import Mathlib

/-!
# Strain energy and force balance of a misfitting film

A film with misfit fs lies on a thick, unstrained substrate. Both are isotropic, with the same shear modulus Gs and Poisson ratio v. Two perpendicular arrays of misfit dislocations relieve the in-plane strains e1 and e2, which are positive in compression, and interact only through the mean film strain. The energy per interface area is the film's elastic energy plus the energy of the dislocation lines.

Hs is the film thickness, but in the theorem on (log Hs + 1)/Hs it is the thickness divided by the Burgers vector length. bs is the length of the Burgers vector, th its angle to the misfit line, and cl the cosine of its angle to the in-plane normal of that line. Ts is the line energy per length, with outer cutoff Hs and core cutoff bs/e. es is the common value of both strains at which the energy is stationary.
-/

open Real

namespace StrainEnergyAndForceBalanceOf

/-- Where both in-plane strains equal the misfit fs, the derivative of the energy per area with respect to one of them, the other held fixed, is 2·Gs·Hs·(1 + v)/(1 − v) times the difference fs − es. -/
theorem energy_slope_at_coherent_state (Gs bs Hs fs th cl v es : ℝ) (hGs : 0 < Gs) (hbs : 0 < bs) (hHs : 0 < Hs) (hfs : 0 < fs)
    (hth : 0 < th) (hcl : 0 < cl) (hv : 0 < v) (hne : 1 - v ≠ 0) (hne1 : 4 * π * (1 - v) ≠ 0)
    (ees : es = bs * (1 - v * (cos th) ^ 2) * (log (Hs / bs) + 1) / (8 * π * (1 + v) * Hs * cl)) :
    deriv (fun e1 ↦ Gs * Hs / (1 - v) * (e1 ^ 2 + fs ^ 2 + 2 * v * e1 * fs) + Gs * bs ^ 2 * (1 - v * (cos th) ^ 2) / (4 * π * (1 - v)) * (log (Hs / bs) + 1) / (bs * cl) * (2 * fs - e1 - fs)) fs = 2 * Gs * Hs * (1 + v) / (1 - v) * (fs - es) := by
  subst ees
  have hder : HasDerivAt (fun e1 ↦ Gs * Hs / (1 - v) * (e1 ^ 2 + fs ^ 2 + 2 * v * e1 * fs) + Gs * bs ^ 2 * (1 - v * (cos th) ^ 2) / (4 * π * (1 - v)) * (log (Hs / bs) + 1) / (bs * cl) * (2 * fs - e1 - fs)) _ fs :=
    (((((hasDerivAt_id' _).fun_pow 2).add_const (fs ^ 2)).fun_add (((hasDerivAt_id' _).const_mul (2 * v)).mul_const fs)).const_mul (Gs * Hs / (1 - v))).fun_add ((((hasDerivAt_id' _).const_sub (2 * fs)).sub_const fs).const_mul (Gs * bs ^ 2 * (1 - v * (cos th) ^ 2) / (4 * π * (1 - v)) * (log (Hs / bs) + 1) / (bs * cl)))
  rw [hder.deriv]
  field_simp
  ring

/-- The derivative of (log Hs + 1)/Hs with respect to the reduced thickness Hs is −log Hs/Hs². -/
theorem deriv_log_add_one_div_reduced_thickness (Hs : ℝ) (hHs : 0 < Hs) :
    deriv (fun Hs ↦ (log Hs + 1) / Hs) Hs = (-log Hs) / Hs ^ 2 := by
  have hder : HasDerivAt (fun Hs ↦ (log Hs + 1) / Hs) _ Hs :=
    (((hasDerivAt_id' _).log (by positivity)).add_const 1).fun_div (hasDerivAt_id' _) (by positivity)
  rw [hder.deriv]
  field_simp
  ring

/-- The derivative of the energy per area with respect to the strain e1, multiplied by bs·cl, equals the glide force on a threading dislocation (the film stress 2·Gs·(e1 + v·e2)/(1 − v) times Hs·bs·cl) minus the line tension Ts. -/
theorem strain_derivative_eq_glide_force_sub_line_tension (Gs bs Hs e1 e2 fs th cl v Ts : ℝ) (hGs : 0 < Gs) (hbs : 0 < bs) (hHs : 0 < Hs)
    (he1 : 0 < e1) (he2 : 0 < e2) (hfs : 0 < fs) (hth : 0 < th) (hcl : 0 < cl) (hv : 0 < v)
    (hne : 4 * π * (1 - v) ≠ 0) (hne1 : 1 - v ≠ 0)
    (eTs : Ts = Gs * bs ^ 2 * (1 - v * (cos th) ^ 2) / (4 * π * (1 - v)) * (log (Hs / bs) + 1)) :
    bs * cl * deriv (fun e1 ↦ Gs * Hs / (1 - v) * (e1 ^ 2 + e2 ^ 2 + 2 * v * e1 * e2) + Gs * bs ^ 2 * (1 - v * (cos th) ^ 2) / (4 * π * (1 - v)) * (log (Hs / bs) + 1) / (bs * cl) * (2 * fs - e1 - e2)) e1 = 2 * Gs * (e1 + v * e2) / (1 - v) * Hs * bs * cl - Ts := by
  subst eTs
  have hder : HasDerivAt (fun e1 ↦ Gs * Hs / (1 - v) * (e1 ^ 2 + e2 ^ 2 + 2 * v * e1 * e2) + Gs * bs ^ 2 * (1 - v * (cos th) ^ 2) / (4 * π * (1 - v)) * (log (Hs / bs) + 1) / (bs * cl) * (2 * fs - e1 - e2)) _ e1 :=
    (((((hasDerivAt_id' _).fun_pow 2).add_const (e2 ^ 2)).fun_add (((hasDerivAt_id' _).const_mul (2 * v)).mul_const e2)).const_mul (Gs * Hs / (1 - v))).fun_add ((((hasDerivAt_id' _).const_sub (2 * fs)).sub_const e2).const_mul (Gs * bs ^ 2 * (1 - v * (cos th) ^ 2) / (4 * π * (1 - v)) * (log (Hs / bs) + 1) / (bs * cl)))
  rw [hder.deriv]
  field_simp
  ring

end StrainEnergyAndForceBalanceOf
